import Mathlib

/-!
# Bulk modulus of a zinc-blende crystal with a Stillinger–Weber type potential

A static zinc-blende crystal has a nearest-neighbour pair energy φ and a three-body energy vanishing at tetrahedral angles. The unloaded bond length is rr = r₀; the primitive cell has volume Ω₀ = (4r₀/√3)³/4.

For bond length r and x = r/r₀, φ = ε·p(x)·w(x) below the reduced cutoff 1+dd, and zero beyond. Here ε is the bond depth, p(x) = (qq/x⁴−qq−4)/4, w(x) = exp(ss/dd−ss/(1+dd−x)), ss is a range parameter and qq = ss/dd². The values p(x) and w(x) are called pg and wg.

The reduced curvature is kk = r₀²φ″(r₀)/ε, and ll is the three-body strength divided by ε. Taken as given are the bulk modulus B = 4r₀²φ″(r₀)/(9Ω₀) and the stiffness per cell against a relative shift of the sublattices, K = (ε/r₀²)(4·kk/3+512·ll/27). The parameters rr, dd, ss, kk and ll are positive.
-/

open Real

namespace BulkModulusOfAZincBlende

/-- With the cell volume Ω₀ = (4r₀/√3)³/4, the factor 4r₀²/(9Ω₀) that multiplies φ″(r₀) in the bulk modulus equals √3/(12r₀). -/
theorem bulk_modulus_geometric_factor (rr : ℝ) (hrr : 0 < rr) :
    4 * rr ^ 2 / (9 * (4 * rr / √3) ^ 3 / 4) = √3 / (12 * rr) := by
  field_simp
  rw [Real.sq_sqrt (by positivity)]
  ring

/-- The derivative of the cutoff factor w with respect to x equals −qq at x = 1. -/
theorem cutoff_factor_slope_at_bond_length (dd ss qq : ℝ) (hdd : 0 < dd) (hss : 0 < ss) (hne : 1 + dd - 1 ≠ 0)
    (eqq : qq = ss / dd ^ 2) :
    deriv (fun x ↦ exp (ss / dd - ss / (1 + dd - x))) 1 = -qq := by
  subst eqq
  have hder : HasDerivAt (fun x ↦ exp (ss / dd - ss / (1 + dd - x))) _ 1 :=
    (((hasDerivAt_const _ ss).fun_div ((hasDerivAt_id' _).const_sub (1 + dd)) (by positivity)).const_sub (ss / dd)).exp
  rw [hder.deriv]
  norm_num

/-- The reduced pair energy p·w equals −1 at x = 1, that is, φ(r₀) = −ε. -/
theorem reduced_pair_energy_at_bond_length_eq_neg_one (dd ss : ℝ) (hdd : 0 < dd) (hss : 0 < ss) (hne : 1 + dd - 1 ≠ 0) :
    (ss / dd ^ 2 / 1 ^ 4 - ss / dd ^ 2 - 4) / 4 * exp (ss / dd - ss / (1 + dd - 1)) = -1 := by
  norm_num

/-- One plus the derivative of p·w with respect to x equals one at x = 1, so the pair energy has zero slope at r₀. -/
theorem reduced_pair_energy_stationary_at_bond_length (dd ss : ℝ) (hdd : 0 < dd) (hss : 0 < ss) (hne : 1 + dd - 1 ≠ 0) :
    1 + deriv (fun x ↦ (ss / dd ^ 2 / x ^ 4 - ss / dd ^ 2 - 4) / 4 * exp (ss / dd - ss / (1 + dd - x))) 1 = 1 := by
  have hder : HasDerivAt (fun x ↦ (ss / dd ^ 2 / x ^ 4 - ss / dd ^ 2 - 4) / 4 * exp (ss / dd - ss / (1 + dd - x))) _ 1 :=
    (((((hasDerivAt_const _ (ss / dd ^ 2)).fun_div ((hasDerivAt_id' _).fun_pow 4) (by positivity)).sub_const (ss / dd ^ 2)).sub_const 4).div_const 4).fun_mul (((hasDerivAt_const _ ss).fun_div ((hasDerivAt_id' _).const_sub (1 + dd)) (by positivity)).const_sub (ss / dd)).exp
  rw [hder.deriv]
  ring

/-- For x > 0 with x ≠ 1 + dd, the derivative of the product p·w with respect to x is −w(x)·[qq/x⁵ + ss·p(x)/(1 + dd − x)²]. -/
theorem reduced_pair_energy_derivative (dd ss x qq pg wg : ℝ) (hdd : 0 < dd) (hss : 0 < ss) (hx : 0 < x) (hne : 1 + dd - x ≠ 0)
    (hne1 : (1 + dd - x) ^ 2 ≠ 0) (eqq : qq = ss / dd ^ 2)
    (epg : pg = (qq / x ^ 4 - qq - 4) / 4) (ewg : wg = exp (ss / dd - ss / (1 + dd - x))) :
    deriv (fun x ↦ (ss / dd ^ 2 / x ^ 4 - ss / dd ^ 2 - 4) / 4 * exp (ss / dd - ss / (1 + dd - x))) x = (-wg) * (qq / x ^ 5 + ss * pg / (1 + dd - x) ^ 2) := by
  subst ewg epg eqq
  have hder : HasDerivAt (fun x ↦ (ss / dd ^ 2 / x ^ 4 - ss / dd ^ 2 - 4) / 4 * exp (ss / dd - ss / (1 + dd - x))) _ x :=
    (((((hasDerivAt_const _ (ss / dd ^ 2)).fun_div ((hasDerivAt_id' _).fun_pow 4) (by positivity)).sub_const (ss / dd ^ 2)).sub_const 4).div_const 4).fun_mul (((hasDerivAt_const _ ss).fun_div ((hasDerivAt_id' _).const_sub (1 + dd)) hne).const_sub (ss / dd)).exp
  rw [hder.deriv]
  field_simp
  ring

/-- The expression √3·kk/(12·(4·kk/3 + 512·ll/27)) for the ratio B·r₀/K equals √3/(16·(1 + 128·ll/(9·kk))). -/
theorem bulk_modulus_to_sublattice_stiffness_ratio (kk ll : ℝ) (hkk : 0 < kk) (hll : 0 < ll) :
    √3 * kk / (12 * (4 * kk / 3 + 512 * ll / 27)) = √3 / (16 * (1 + 128 * ll / (9 * kk))) := by
  field_simp
  ring

end BulkModulusOfAZincBlende
